import Mathlib

/-!
# Electron in a disordered wire under a uniform field: derivatives for the growth of the wave amplitude

A non-interacting, phase-coherent electron in a parabolic band of effective mass m moves along a single-mode wire with a weak-sense random potential: Gaussian, zero mean, no spatial correlation. A uniform field pushes it towards positive x, the position along the wire. Energies are multiplied by 2m/ħ². In these units e0 is the electron's fixed energy, f the force from the field, and V the disorder potential, with ⟨V(x)V(x′)⟩ = 2d δ(x − x′). The local wave number is √(e0 + f x), written kx or k. A real solution ψ of the wave equation has amplitude R and phase th, defined by √k ψ = R sin(th) and ψ′/√k = R cos(th), where ψ′ is the derivative with respect to x. The drift of ln R is the dx coefficient in its Itô equation.
-/

open Real

namespace ElectronInADisorderedWireUnder

/-- The derivative of −2/(3 f k³) with respect to position, where k is the local wave number, is 1/k⁵. -/
theorem antiderivative_of_inverse_fifth_power_of_wave_number (f x e0 kx : ℝ) (hf : 0 < f) (hx : 0 < x) (he0 : 0 < e0) (ekx : kx = √(e0 + f * x)) :
    deriv (fun x ↦ (-2) / (3 * f * (√(e0 + f * x)) ^ 3)) x = 1 / kx ^ 5 := by
  subst ekx
  have hder : HasDerivAt (fun x ↦ (-2) / (3 * f * (√(e0 + f * x)) ^ 3)) _ x :=
    (hasDerivAt_const _ (-2)).fun_div ((((((hasDerivAt_id' _).const_mul f).const_add e0).sqrt (by positivity)).fun_pow 3).const_mul (3 * f)) (by positivity)
  rw [hder.deriv]
  field_simp
  ring

/-- The derivative of ln(1 + f x/e0)/f with respect to position is 1/(e0 + f x), the inverse square of the local wave number. -/
theorem antiderivative_of_inverse_square_of_wave_number (f x e0 : ℝ) (hf : 0 < f) (hx : 0 < x) (he0 : 0 < e0) :
    deriv (fun x ↦ log (1 + f * x / e0) / f) x = 1 / (e0 + f * x) := by
  have hder : HasDerivAt (fun x ↦ log (1 + f * x / e0) / f) _ x :=
    (((((hasDerivAt_id' _).const_mul f).div_const e0).const_add 1).log (by positivity)).div_const f
  rw [hder.deriv]
  field_simp

/-- Differentiating the expression for the drift of ln R with respect to the phase th, at fixed wave number k, gives (f + 2d)/(2k²) · sin(2th) − (d/k²) · sin(4th). -/
theorem phase_derivative_of_log_amplitude_drift (k f d th : ℝ) (hk : 0 < k) (hf : 0 < f) (hd : 0 < d) (hth : 0 < th) :
    deriv (fun th ↦ d / (4 * k ^ 2) - (f + 2 * d) / (4 * k ^ 2) * cos (2 * th) + d / (4 * k ^ 2) * cos (4 * th)) th = (f + 2 * d) / (2 * k ^ 2) * sin (2 * th) - d / k ^ 2 * sin (4 * th) := by
  have hder : HasDerivAt (fun th ↦ d / (4 * k ^ 2) - (f + 2 * d) / (4 * k ^ 2) * cos (2 * th) + d / (4 * k ^ 2) * cos (4 * th)) _ th :=
    ((((hasDerivAt_id' _).const_mul 2).cos.const_mul ((f + 2 * d) / (4 * k ^ 2))).const_sub (d / (4 * k ^ 2))).fun_add (((hasDerivAt_id' _).const_mul 4).cos.const_mul (d / (4 * k ^ 2)))
  rw [hder.deriv]
  ring

end ElectronInADisorderedWireUnder
